import Mathlib

/-!
# Spatial encoding and spectral widths in single-scan 2D NMR

Carbon offsets are encoded spatially and read through protons in a uniform sample of length Ls. Gradients are linear; relaxation, diffusion and flow are neglected.

Two swept π pulses, each of duration Tp and angular-frequency sweep rate Rr, act under opposite gradients. Carbon at position z has angular offsets ω± = Om ± g·z, where g is its gyromagnetic ratio times the encoding gradient. Each pulse is modelled as an instantaneous flip at time Tp/2 + ω/Rr; including precession, it sends phase φ to −φ − ω²/Rr. The encoding constant is Cs = 4g/Rr, and nu = Om/(2π) is the carbon offset in hertz.

The read gradient alternates between ±Gs in lobes of duration Tl; gs is the proton gyromagnetic ratio. The read wavenumber k is labelled by the frequency fr = −k/(2π·Cs). All variables are taken positive.
-/

open Real

namespace SpatialEncodingAndSpectralWidthsIn

/-- Starting from zero, the carbon phase after the two swept pulses, ω₊²/Rr − ω₋²/Rr, equals (4g/Rr)·Om·z, which is linear in both offset and position. -/
theorem phase_after_two_sweeps_linear_in_position (Rr Om g z : ℝ) (hRr : 0 < Rr) (hOm : 0 < Om) (hg : 0 < g) (hz : 0 < z) :
    (-((-(Om + g * z) ^ 2) / Rr)) - (Om - g * z) ^ 2 / Rr = 4 * g / Rr * Om * z := by
  ring

/-- The time before the first flip, minus the time between the flips, plus the time after the second flip equals (4g/Rr)·z, independently of the pulse duration Tp. -/
theorem signed_evolution_time_proportional_to_position (Rr Tp Om g z : ℝ) (hRr : 0 < Rr) (hTp : 0 < Tp) (hOm : 0 < Om) (hg : 0 < g) (hz : 0 < z) :
    Tp / 2 + (Om + g * z) / Rr - (Tp - (Tp / 2 + (Om + g * z) / Rr) + (Tp / 2 + (Om - g * z) / Rr)) + (Tp - (Tp / 2 + (Om - g * z) / Rr)) = 4 * g / Rr * z := by
  ring

/-- With k = −2π·Cs·fr and Om = 2π·nu, the argument (k + Cs·Om)·Ls/2 of the echo's sinc factor equals π·Cs·Ls·(nu − fr), where Cs·Ls is the range of evolution times across the sample. -/
theorem echo_sinc_argument_as_frequency_difference (Ls Cs nu fr : ℝ) (hLs : 0 < Ls) (hCs : 0 < Cs) (hnu : 0 < nu) (hfr : 0 < fr) :
    ((-2) * π * Cs * fr + Cs * 2 * π * nu) * Ls / 2 = π * Cs * Ls * (nu - fr) := by
  ring

/-- Twice the product of the carbon spectral width gs·Gs·Tl/(2π·Cs), the proton spectral width 1/(2·Tl) for one gradient polarity, and the evolution-time range Cs·Ls equals gs·Gs·Ls/(2π). This is the spread of proton frequencies, in hertz, that the read gradient produces across the sample. -/
theorem spectral_width_product_equals_read_bandwidth (Ls Cs Tl gs Gs : ℝ) (hLs : 0 < Ls) (hCs : 0 < Cs) (hTl : 0 < Tl) (hgs : 0 < gs)
    (hGs : 0 < Gs) :
    2 * (gs * Gs * Tl / (2 * π * Cs)) * (1 / (2 * Tl)) * (Cs * Ls) = gs * Gs * Ls / (2 * π) := by
  field_simp

end SpatialEncodingAndSpectralWidthsIn
